import Mathlib

/-!
# Electron emission from interface states in a GaN transistor

After a positive gate pulse, filled states at the SiO₂/GaN interface emit electrons and the threshold voltage V recovers.

In the theorem on the activation energy, x = 1/(kT) is the inverse thermal energy and a is the depth of the shallow edge of a wide, uniform band of states below the GaN conduction-band edge. Recapture is neglected. At a fixed time t, much shorter than the emission time of that edge, the recovery slope −dV/d(ln t) is taken as proportional to 1/x³ · exp(−a x).

In the theorems on the occupation, x is the time since the end of the pulse, g the emission rate of a single state and k its capture rate, both constant in time. The occupation of a state that is full at x = 0 is (k + g exp(−(g + k) x))/(g + k).
-/

open Real

namespace ElectronEmissionFromInterfaceStatesIn

/-- The apparent activation energy of the early recovery slope, which is minus the derivative of its logarithm with respect to 1/(kT), equals the depth of the shallow band edge plus 3kT. -/
theorem apparent_activation_energy_of_early_recovery_slope (x a : ℝ) (hx : 0 < x) (ha : 0 < a) :
    -deriv (fun x ↦ log (1 / x ^ 3 * exp ((-a) * x))) x = a + 3 / x := by
  have hder : HasDerivAt (fun x ↦ log (1 / x ^ 3 * exp ((-a) * x))) _ x :=
    (((hasDerivAt_const _ 1).fun_div ((hasDerivAt_id' _).fun_pow 3) (by positivity)).fun_mul ((hasDerivAt_id' _).const_mul (-a)).exp).log (by positivity)
  rw [hder.deriv]
  field_simp
  ring

/-- The given occupation satisfies the rate equation with capture and emission: its time derivative is the capture rate times the empty fraction minus the emission rate times the occupation. -/
theorem occupation_satisfies_capture_emission_equation (x k g : ℝ) (hx : 0 < x) (hk : 0 < k) (hg : 0 < g) :
    deriv (fun x ↦ (k + g * exp ((-(g + k)) * x)) / (g + k)) x = k * (1 - (k + g * exp ((-(g + k)) * x)) / (g + k)) - g * (k + g * exp ((-(g + k)) * x)) / (g + k) := by
  have hder : HasDerivAt (fun x ↦ (k + g * exp ((-(g + k)) * x)) / (g + k)) _ x :=
    ((((hasDerivAt_id' _).const_mul (-(g + k))).exp.const_mul g).const_add k).div_const (g + k)
  rw [hder.deriv]
  field_simp
  ring

/-- The time derivative of the occupation is minus the emission rate times an exponential that decays at the sum of the emission and capture rates. -/
theorem occupation_derivative_decays_at_sum_of_rates (x k g : ℝ) (hx : 0 < x) (hk : 0 < k) (hg : 0 < g) :
    deriv (fun x ↦ (k + g * exp ((-(g + k)) * x)) / (g + k)) x = (-g) * exp ((-(g + k)) * x) := by
  have hder : HasDerivAt (fun x ↦ (k + g * exp ((-(g + k)) * x)) / (g + k)) _ x :=
    ((((hasDerivAt_id' _).const_mul (-(g + k))).exp.const_mul g).const_add k).div_const (g + k)
  rw [hder.deriv]
  field_simp

end ElectronEmissionFromInterfaceStatesIn
